import Mathlib

/-!
# Mean-square sliding speeds in planetary double-side lapping

A wafer lies between flat plates turning about one vertical axis at rates st (upper) and sb (lower). Its carrier orbits this axis at radius se and rate sW, and spins at rate sw. All rates are constant, signed and measured in the laboratory frame. The rigid wafer does not turn in its pocket; sp and sq are distances of wafer points from the carrier centre. All three lengths are positive. The angle th runs from the outward radius through the carrier centre to the line from that centre to the point.

The two-position model weights th = 0 and th = π equally. There, the point at sp slides against the upper plate with signed velocities vplus and vminus, respectively. Msym and Msymb are its mean-square sliding speeds against the upper and lower plates. For st ≠ sb, they agree when st + sb equals the balance sum 2(sW·se² + sw·sp²)/(se² + sp²).
-/

open Real

namespace MeanSquareSlidingSpeedsInPlanetary

/-- The mean of the squares of the two sliding velocities (sW − st)·se ± (sw − st)·sp against the upper plate is (sW − st)²·se² + (sw − st)²·sp². -/
theorem two_position_mean_square_sliding_speed (se sp sW sw st Msym vminus vplus : ℝ) (hse : 0 < se) (hsp : 0 < sp)
    (eMsym : Msym = (sW - st) ^ 2 * se ^ 2 + (sw - st) ^ 2 * sp ^ 2)
    (evminus : vminus = (sW - st) * se - (sw - st) * sp)
    (evplus : vplus = (sW - st) * se + (sw - st) * sp) :
    (vplus ^ 2 + vminus ^ 2) / 2 = Msym := by
  subst evplus evminus eMsym
  ring

/-- The mean-square sliding speed on the upper face minus that on the lower face equals the plate-rate difference st − sb times (st + sb)(se² + sp²) − 2(sW·se² + sw·sp²). -/
theorem face_mean_square_difference_factorises (se sp sW sw st sb Msym Msymb : ℝ) (hse : 0 < se) (hsp : 0 < sp)
    (eMsym : Msym = (sW - st) ^ 2 * se ^ 2 + (sw - st) ^ 2 * sp ^ 2)
    (eMsymb : Msymb = (sW - sb) ^ 2 * se ^ 2 + (sw - sb) ^ 2 * sp ^ 2) :
    Msym - Msymb = (st - sb) * ((st + sb) * (se ^ 2 + sp ^ 2) - 2 * (sW * se ^ 2 + sw * sp ^ 2)) := by
  subst eMsymb eMsym
  ring

/-- The balance sum at distance sq from the carrier centre minus that at distance sp equals 2(sw − sW)·se²·(sq² − sp²) divided by (se² + sp²)(se² + sq²). -/
theorem balance_sum_difference_between_two_distances (se sp sq sW sw : ℝ) (hse : 0 < se) (hsp : 0 < sp) (hsq : 0 < sq) :
    2 * (sW * se ^ 2 + sw * sq ^ 2) / (se ^ 2 + sq ^ 2) - 2 * (sW * se ^ 2 + sw * sp ^ 2) / (se ^ 2 + sp ^ 2) = 2 * (sw - sW) * se ^ 2 * (sq ^ 2 - sp ^ 2) / ((se ^ 2 + sp ^ 2) * (se ^ 2 + sq ^ 2)) := by
  field_simp
  ring

/-- With the spin rate set equal to the orbit rate sW, the expression for the squared sliding speed against the upper plate at angle th factorises into (sW − st)² times the geometric factor se² + sp² + 2·se·sp·cos th. -/
theorem squared_sliding_speed_factorises_for_equal_orbit_and_spin (se sp sW st th : ℝ) (hse : 0 < se) (hsp : 0 < sp) :
    (sW - st) ^ 2 * se ^ 2 + (sW - st) ^ 2 * sp ^ 2 + 2 * (sW - st) * (sW - st) * se * sp * cos th = (sW - st) ^ 2 * (se ^ 2 + sp ^ 2 + 2 * se * sp * cos th) := by
  ring

end MeanSquareSlidingSpeedsInPlanetary
